import Mathlib

/-!
# Site coverage and steady rate in silicon growth from silane

Silicon grows from silane on equivalent surface sites in two irreversible steps, each first order in its sites: SiH₄ + * → SiH₂* + H₂ caps a free site * (rate constant k1), and SiH₂* → Si + H₂ + * frees it again (rate constant k2).

The scaled binding energy is u = (E − E₀)/(k_B·T), where E is the energy change when H₂ binds to a free site to form a capped one, and E₀ is a reference value. The model assumes k1 = A·exp(−a·u) and k2 = B·exp(b·u), with positive constants a and b; A and B are the rate constants at E = E₀. Temperature and gas pressure are fixed.

Coverage is the fraction of capped sites: thi at time zero, tht at time t, and th = k1/(k1 + k2) in the steady state. The steady rate per site is k1·k2/(k1 + k2).
-/

open Real

namespace SiteCoverageAndSteadyRateIn

/-- The coverage that starts at thi and relaxes exponentially towards th with rate constant k1 + k2 satisfies the rate equation of the two steps: its time derivative is k1·(1 − tht) − k2·tht. -/
theorem exponential_relaxation_satisfies_coverage_rate_equation (a b A B t thi u k1 k2 th tht : ℝ) (ha : 0 < a) (hb : 0 < b) (hA : 0 < A) (hB : 0 < B)
    (ht : 0 < t) (hthi : 0 < thi) (ek1 : k1 = A * exp ((-a) * u))
    (ek2 : k2 = B * exp (b * u)) (eth : th = k1 / (k1 + k2))
    (etht : tht = th + (thi - th) * exp ((-(k1 + k2)) * t)) :
    deriv (fun t ↦ A * exp ((-a) * u) / (A * exp ((-a) * u) + B * exp (b * u)) + (thi - A * exp ((-a) * u) / (A * exp ((-a) * u) + B * exp (b * u))) * exp ((-(A * exp ((-a) * u) + B * exp (b * u))) * t)) t = k1 * (1 - tht) - k2 * tht := by
  subst etht eth ek2 ek1
  have hder : HasDerivAt (fun t ↦ A * exp ((-a) * u) / (A * exp ((-a) * u) + B * exp (b * u)) + (thi - A * exp ((-a) * u) / (A * exp ((-a) * u) + B * exp (b * u))) * exp ((-(A * exp ((-a) * u) + B * exp (b * u))) * t)) _ t :=
    (((hasDerivAt_id' _).const_mul (-(A * exp ((-a) * u) + B * exp (b * u)))).exp.const_mul (thi - A * exp ((-a) * u) / (A * exp ((-a) * u) + B * exp (b * u)))).const_add (A * exp ((-a) * u) / (A * exp ((-a) * u) + B * exp (b * u)))
  rw [hder.deriv]
  field_simp
  ring

/-- The derivative of the steady coverage with respect to the scaled binding energy u is −(a + b)·th·(1 − th). -/
theorem deriv_steady_coverage_wrt_scaled_binding_energy (a b A B u k1 k2 th : ℝ) (ha : 0 < a) (hb : 0 < b) (hA : 0 < A) (hB : 0 < B)
    (ek1 : k1 = A * exp ((-a) * u)) (ek2 : k2 = B * exp (b * u)) (eth : th = k1 / (k1 + k2)) :
    deriv (fun u ↦ A * exp ((-a) * u) / (A * exp ((-a) * u) + B * exp (b * u))) u = (-(a + b)) * th * (1 - th) := by
  subst eth ek2 ek1
  have hder : HasDerivAt (fun u ↦ A * exp ((-a) * u) / (A * exp ((-a) * u) + B * exp (b * u))) _ u :=
    (((hasDerivAt_id' _).const_mul (-a)).exp.const_mul A).fun_div ((((hasDerivAt_id' _).const_mul (-a)).exp.const_mul A).fun_add (((hasDerivAt_id' _).const_mul b).exp.const_mul B)) (by positivity)
  rw [hder.deriv]
  field_simp
  ring

/-- The derivative of the natural logarithm of the steady rate with respect to the scaled binding energy u is (a + b)·th − a. -/
theorem deriv_log_steady_rate_wrt_scaled_binding_energy (a b A B u k1 k2 th : ℝ) (ha : 0 < a) (hb : 0 < b) (hA : 0 < A) (hB : 0 < B)
    (ek1 : k1 = A * exp ((-a) * u)) (ek2 : k2 = B * exp (b * u)) (eth : th = k1 / (k1 + k2)) :
    deriv (fun u ↦ log (A * exp ((-a) * u) * (B * exp (b * u)) / (A * exp ((-a) * u) + B * exp (b * u)))) u = (a + b) * th - a := by
  subst eth ek2 ek1
  have hder : HasDerivAt (fun u ↦ log (A * exp ((-a) * u) * (B * exp (b * u)) / (A * exp ((-a) * u) + B * exp (b * u)))) _ u :=
    (((((hasDerivAt_id' _).const_mul (-a)).exp.const_mul A).fun_mul (((hasDerivAt_id' _).const_mul b).exp.const_mul B)).fun_div ((((hasDerivAt_id' _).const_mul (-a)).exp.const_mul A).fun_add (((hasDerivAt_id' _).const_mul b).exp.const_mul B)) (by positivity)).log (by positivity)
  rw [hder.deriv]
  field_simp
  ring

end SiteCoverageAndSteadyRateIn
